import Mathlib

/-!
# Sheath voltages in a symmetric capacitively coupled discharge

A radio-frequency discharge burns between equal plane electrodes a (at x = 0) and b (at x = L). Singly charged ions have the uniform, constant density nS. The sheaths contain no electrons, and the bulk between them is field-free. The current density from a to b, JS·cos(wS·t), with t the time and wS the angular frequency, is pure displacement current in the sheaths. qS is the elementary charge, epsS the vacuum permittivity and x the position.

The sheath thicknesses saT and sbT oscillate with amplitude s0S = JS/(qS·nS·wS). Their mean is also s0S, so that each sheath just collapses once per period; sbar is a common mean thickness left free instead. VaT and VbT are the potentials of the bulk minus those of electrodes a and b, and VrfS = 2·qS·nS·s0S²/epsS.
-/

open Real

namespace SheathVoltagesInASymmetricCapacitively

/-- The time derivative of the electric field in sheath a, multiplied by the vacuum permittivity, equals the current density JS·cos(wS·t). -/
theorem displacement_current_in_sheath_a (x t wS nS JS epsS qS : ℝ) (hx : 0 < x) (ht : 0 < t) (hwS : 0 < wS) (hnS : 0 < nS)
    (hJS : 0 < JS) (hepsS : 0 < epsS) (hqS : 0 < qS) :
    epsS * deriv (fun t ↦ qS * nS / epsS * (x - JS / (qS * nS * wS) * (1 - sin (wS * t)))) t = JS * cos (wS * t) := by
  have hder : HasDerivAt (fun t ↦ qS * nS / epsS * (x - JS / (qS * nS * wS) * (1 - sin (wS * t)))) _ t :=
    (((((hasDerivAt_id' _).const_mul wS).sin.const_sub 1).const_mul (JS / (qS * nS * wS))).const_sub x).const_mul (qS * nS / epsS)
  rw [hder.deriv]
  field_simp

/-- The time derivative of the electric field in sheath b, multiplied by the vacuum permittivity, equals the current density JS·cos(wS·t). -/
theorem displacement_current_in_sheath_b (x t wS nS JS epsS qS L : ℝ) (hx : 0 < x) (ht : 0 < t) (hwS : 0 < wS) (hnS : 0 < nS)
    (hJS : 0 < JS) (hepsS : 0 < epsS) (hqS : 0 < qS) (hL : 0 < L) :
    epsS * deriv (fun t ↦ qS * nS / epsS * (x - L + JS / (qS * nS * wS) * (1 + sin (wS * t)))) t = JS * cos (wS * t) := by
  have hder : HasDerivAt (fun t ↦ qS * nS / epsS * (x - L + JS / (qS * nS * wS) * (1 + sin (wS * t)))) _ t :=
    (((((hasDerivAt_id' _).const_mul wS).sin.const_add 1).const_mul (JS / (qS * nS * wS))).const_add (x - L)).const_mul (qS * nS / epsS)
  rw [hder.deriv]
  field_simp

/-- The voltage of sheath b minus that of sheath a is a pure sine at the drive frequency with amplitude VrfS. -/
theorem sheath_voltage_difference_is_sinusoidal (t wS nS JS epsS qS s0S saT VaT sbT VbT VrfS : ℝ) (ht : 0 < t) (hwS : 0 < wS)
    (hnS : 0 < nS) (hJS : 0 < JS) (hepsS : 0 < epsS) (hqS : 0 < qS)
    (es0S : s0S = JS / (qS * nS * wS)) (esaT : saT = s0S * (1 - sin (wS * t)))
    (eVaT : VaT = qS * nS * saT ^ 2 / (2 * epsS)) (esbT : sbT = s0S * (1 + sin (wS * t)))
    (eVbT : VbT = qS * nS * sbT ^ 2 / (2 * epsS))
    (eVrfS : VrfS = 2 * qS * nS * s0S ^ 2 / epsS) :
    VbT - VaT = VrfS * sin (wS * t) := by
  subst eVrfS eVbT esbT eVaT esaT es0S
  ring

/-- Expressed through the current density amplitude JS, the voltage amplitude VrfS is 2·JS²/(epsS·qS·nS·wS²). -/
theorem voltage_amplitude_from_current_density (wS nS JS epsS qS s0S VrfS : ℝ) (hwS : 0 < wS) (hnS : 0 < nS) (hJS : 0 < JS)
    (hepsS : 0 < epsS) (hqS : 0 < qS) (es0S : s0S = JS / (qS * nS * wS))
    (eVrfS : VrfS = 2 * qS * nS * s0S ^ 2 / epsS) :
    VrfS = 2 * JS ^ 2 / (epsS * qS * nS * wS ^ 2) := by
  subst eVrfS es0S
  field_simp

/-- If the two sheath thicknesses oscillate in opposite phase about the same mean sbar, the voltage of sheath b minus that of sheath a is a sine with amplitude 2·sbar·JS/(epsS·wS). -/
theorem sheath_voltage_difference_at_given_mean_thickness (t wS nS JS epsS qS sbar s0S : ℝ) (ht : 0 < t) (hwS : 0 < wS) (hnS : 0 < nS)
    (hJS : 0 < JS) (hepsS : 0 < epsS) (hqS : 0 < qS) (hsbar : 0 < sbar)
    (es0S : s0S = JS / (qS * nS * wS)) :
    qS * nS / (2 * epsS) * ((sbar + s0S * sin (wS * t)) ^ 2 - (sbar - s0S * sin (wS * t)) ^ 2) = 2 * sbar * JS / (epsS * wS) * sin (wS * t) := by
  subst es0S
  field_simp
  ring

end SheathVoltagesInASymmetricCapacitively
